import Mathlib

/-!
# Stepwise loss of two chlorine ligands from a hafnium surface site

Each hafnium site on an oxide surface carries two Cl ligands at time t = 0. Under water vapour they are replaced by OH one at a time, Hf–Cl + H₂O → Hf–OH + HCl, and do not return. The first loss has the rate constant k1 per site, counting the loss of either ligand, and the second has k2. Both are positive, constant in time and different from each other.

P2 = exp(−k1·t) and P1 = a·(exp(−k2·t) − exp(−k1·t)) are the probabilities that a site holds two Cl or one Cl at time t, with a = k1/(k1 − k2). The mean number of Cl left per site is nbar = 2·P2 + P1.
-/

open Real

namespace StepwiseLossOfTwoChlorineLigands

/-- The probability P1 that a site holds one Cl changes in time at the rate k1·P2 − k2·P1, the gain from first losses minus the drain by second losses. -/
theorem one_chlorine_probability_satisfies_rate_equation (t k1 k2 a P1 P2 : ℝ) (ht : 0 < t) (hk1 : 0 < k1) (hk2 : 0 < k2) (hne : k1 - k2 ≠ 0)
    (ea : a = k1 / (k1 - k2)) (eP1 : P1 = a * (exp ((-k2) * t) - exp ((-k1) * t)))
    (eP2 : P2 = exp ((-k1) * t)) :
    deriv (fun t ↦ k1 / (k1 - k2) * (exp ((-k2) * t) - exp ((-k1) * t))) t = k1 * P2 - k2 * P1 := by
  subst eP2 eP1 ea
  have hder : HasDerivAt (fun t ↦ k1 / (k1 - k2) * (exp ((-k2) * t) - exp ((-k1) * t))) _ t :=
    (((hasDerivAt_id' _).const_mul (-k2)).exp.fun_sub ((hasDerivAt_id' _).const_mul (-k1)).exp).const_mul (k1 / (k1 - k2))
  rw [hder.deriv]
  field_simp
  ring

/-- The time derivative of the combination P1 + a·P2 is −k2 times the combination itself. -/
theorem combined_probability_decays_at_second_loss_rate (t k1 k2 a P1 P2 : ℝ) (ht : 0 < t) (hk1 : 0 < k1) (hk2 : 0 < k2) (hne : k1 - k2 ≠ 0)
    (ea : a = k1 / (k1 - k2)) (eP1 : P1 = a * (exp ((-k2) * t) - exp ((-k1) * t)))
    (eP2 : P2 = exp ((-k1) * t)) :
    deriv (fun t ↦ k1 / (k1 - k2) * (exp ((-k2) * t) - exp ((-k1) * t)) + k1 / (k1 - k2) * exp ((-k1) * t)) t = (-k2) * (P1 + a * P2) := by
  subst eP2 eP1 ea
  have hder : HasDerivAt (fun t ↦ k1 / (k1 - k2) * (exp ((-k2) * t) - exp ((-k1) * t)) + k1 / (k1 - k2) * exp ((-k1) * t)) _ t :=
    ((((hasDerivAt_id' _).const_mul (-k2)).exp.fun_sub ((hasDerivAt_id' _).const_mul (-k1)).exp).const_mul (k1 / (k1 - k2))).fun_add (((hasDerivAt_id' _).const_mul (-k1)).exp.const_mul (k1 / (k1 - k2)))
  rw [hder.deriv]
  ring

/-- The mean number of Cl per site is a sum of two exponentials, with amplitude a for the rate constant k2 and amplitude 2 − a for the rate constant k1. -/
theorem mean_chlorine_number_as_sum_of_two_exponentials (t k1 k2 a P1 P2 nbar : ℝ) (ht : 0 < t) (hk1 : 0 < k1) (hk2 : 0 < k2) (hne : k1 - k2 ≠ 0)
    (ea : a = k1 / (k1 - k2)) (eP1 : P1 = a * (exp ((-k2) * t) - exp ((-k1) * t)))
    (eP2 : P2 = exp ((-k1) * t)) (enbar : nbar = 2 * P2 + P1) :
    nbar = a * exp ((-k2) * t) + (2 - a) * exp ((-k1) * t) := by
  subst enbar eP2 eP1 ea
  ring

/-- The mean number of Cl per site falls at the rate k2·nbar + (k1 − 2·k2)·P2. -/
theorem chlorine_loss_rate_from_mean_and_two_chlorine_probability (t k1 k2 P2 a P1 nbar : ℝ) (ht : 0 < t) (hk1 : 0 < k1) (hk2 : 0 < k2) (hne : k1 - k2 ≠ 0)
    (eP2 : P2 = exp ((-k1) * t)) (ea : a = k1 / (k1 - k2))
    (eP1 : P1 = a * (exp ((-k2) * t) - exp ((-k1) * t))) (enbar : nbar = 2 * P2 + P1) :
    -deriv (fun t ↦ 2 * exp ((-k1) * t) + k1 / (k1 - k2) * (exp ((-k2) * t) - exp ((-k1) * t))) t = k2 * nbar + (k1 - 2 * k2) * P2 := by
  subst enbar eP1 ea eP2
  have hder : HasDerivAt (fun t ↦ 2 * exp ((-k1) * t) + k1 / (k1 - k2) * (exp ((-k2) * t) - exp ((-k1) * t))) _ t :=
    (((hasDerivAt_id' _).const_mul (-k1)).exp.const_mul 2).fun_add ((((hasDerivAt_id' _).const_mul (-k2)).exp.fun_sub ((hasDerivAt_id' _).const_mul (-k1)).exp).const_mul (k1 / (k1 - k2)))
  rw [hder.deriv]
  field_simp
  ring

/-- If k1 = 2·k2, the expression for the mean number of Cl per site reduces to the single exponential 2·exp(−k2·t). -/
theorem mean_chlorine_number_is_single_exponential_when_k1_is_twice_k2 (t k2 : ℝ) (ht : 0 < t) (hk2 : 0 < k2) (hne : 2 * k2 - k2 ≠ 0) :
    2 * exp ((-(2 * k2)) * t) + 2 * k2 / (2 * k2 - k2) * (exp ((-k2) * t) - exp ((-(2 * k2)) * t)) = 2 * exp ((-k2) * t) := by
  field_simp
  ring

end StepwiseLossOfTwoChlorineLigands
